import Mathlib

/-!
# Resistance of a voided line with a shunting liner and a resistive interface

A line's metal core and liner are ohmic, one-dimensional conductors with uniform resistances per unit length rms and rls, sharing one potential at each terminal. They carry the steady total current J. A void of length Lw severs only the core, leaving intact segments of lengths a and b. The parallel resistance per unit length is r0s = rms·rls/(rms + rls); fs = rls/(rms + rls) is the core's current fraction under perfect contact. A resistive interface has conductance per unit length g = 1/(lm²(rms + rls)), with lm the transfer length. At distance x from the void face, segment a then carries the liner current (1 − fs)J + fs·J·cosh((a − x)/lm)/cosh(a/lm). In a long segment, a trial excess liner current dl = fs·J·exp(−x/ell), with decay length ell, dissipates the power Pex above the perfect-contact value. The cosh profile and Pex's formula are taken as given.
-/

open Real

namespace ResistanceOfAVoidedLineWith

/-- The liner's resistance per unit length exceeds the parallel value r0s by the relative amount rls/rms. -/
theorem relative_excess_liner_resistance_eq_resistance_ratio (rms rls r0s : ℝ) (hrms : 0 < rms) (hrls : 0 < rls)
    (er0s : r0s = rms * rls / (rms + rls)) :
    (rls - r0s) / r0s = rls / rms := by
  subst er0s
  field_simp
  ring

/-- With perfect contact, the voided line's resistance r0s·(a + b) + rls·Lw exceeds the intact line's resistance by a relative amount equal to rls/rms times the void's fraction of the line length. -/
theorem relative_resistance_rise_with_perfect_contact (a b rms rls Lw r0s : ℝ) (ha : 0 < a) (hb : 0 < b) (hrms : 0 < rms) (hrls : 0 < rls)
    (hLw : 0 < Lw) (er0s : r0s = rms * rls / (rms + rls)) :
    (r0s * (a + b) + rls * Lw) / (r0s * (a + b + Lw)) - 1 = rls / rms * Lw / (a + b + Lw) := by
  subst er0s
  field_simp
  ring

/-- At the void face, x = 0, the cosh profile of the liner current equals the total current J. -/
theorem liner_carries_total_current_at_void_face (a lm rms rls J : ℝ) (ha : 0 < a) (hlm : 0 < lm) (hrms : 0 < rms) (hrls : 0 < rls)
    (hJ : 0 < J) :
    (1 - rls / (rms + rls)) * J + rls / (rms + rls) * J * cosh ((a - 0) / lm) / cosh (a / lm) = J := by
  field_simp
  ring

/-- For the cosh profile, the x-derivative of the liner current divided by g, which is the potential step between core and liner, is zero at the terminal x = a. -/
theorem interface_potential_step_vanishes_at_terminal (a lm rms rls J : ℝ) (ha : 0 < a) (hlm : 0 < lm) (hrms : 0 < rms) (hrls : 0 < rls)
    (hJ : 0 < J) :
    deriv (fun x ↦ (1 - rls / (rms + rls)) * J + rls / (rms + rls) * J * cosh ((a - x) / lm) / cosh (a / lm)) a / (1 / (lm ^ 2 * (rms + rls))) = 0 := by
  have hder : HasDerivAt (fun x ↦ (1 - rls / (rms + rls)) * J + rls / (rms + rls) * J * cosh ((a - x) / lm) / cosh (a / lm)) _ a :=
    (((((hasDerivAt_id' _).const_sub a).div_const lm).cosh.const_mul (rls / (rms + rls) * J)).div_const (cosh (a / lm))).const_add ((1 - rls / (rms + rls)) * J)
  rw [hder.deriv]
  norm_num

/-- The liner's resistance per unit length times its perfect-contact current fraction 1 − fs equals the parallel resistance per unit length r0s. -/
theorem liner_resistance_times_liner_fraction_eq_parallel_resistance (rms rls fs r0s : ℝ) (hrms : 0 < rms) (hrls : 0 < rls) (efs : fs = rls / (rms + rls))
    (er0s : r0s = rms * rls / (rms + rls)) :
    rls * (1 - fs) = r0s := by
  subst er0s efs
  field_simp
  ring

/-- The liner's resistance per unit length times the core's perfect-contact current fraction fs equals rls − r0s. -/
theorem liner_resistance_times_core_fraction_eq_excess_resistance (rms rls fs r0s : ℝ) (hrms : 0 < rms) (hrls : 0 < rls) (efs : fs = rls / (rms + rls))
    (er0s : r0s = rms * rls / (rms + rls)) :
    rls * fs = rls - r0s := by
  subst er0s efs
  field_simp
  ring

/-- Raising the parallel resistance per unit length by the relative amount rls/rms gives the resistance per unit length of the liner alone. -/
theorem parallel_resistance_raised_by_ratio_eq_liner_resistance (rms rls r0s : ℝ) (hrms : 0 < rms) (hrls : 0 < rls)
    (er0s : r0s = rms * rls / (rms + rls)) :
    r0s * (1 + rls / rms) = rls := by
  subst er0s
  field_simp

/-- When the trial current dl is shifted from core to liner, the longitudinal dissipation per unit length in the two conductors equals the perfect-contact value r0s·J² plus (rms + rls)·dl². -/
theorem longitudinal_dissipation_splits_into_perfect_contact_and_excess (x rms rls J ell fs dl r0s : ℝ) (hx : 0 < x) (hrms : 0 < rms) (hrls : 0 < rls)
    (hJ : 0 < J) (hell : 0 < ell) (efs : fs = rls / (rms + rls))
    (edl : dl = fs * J * exp ((-x) / ell)) (er0s : r0s = rms * rls / (rms + rls)) :
    rms * (fs * J - dl) ^ 2 + rls * ((1 - fs) * J + dl) ^ 2 = r0s * J ^ 2 + (rms + rls) * dl ^ 2 := by
  subst er0s edl efs
  field_simp
  ring

/-- The derivative of the excess power J²(rls − r0s)(ell + lm²/ell)/2 with respect to the decay length ell is zero at ell = lm. -/
theorem excess_power_stationary_at_transfer_length (lm rms rls J : ℝ) (hlm : 0 < lm) (hrms : 0 < rms) (hrls : 0 < rls) (hJ : 0 < J) :
    deriv (fun ell ↦ J ^ 2 * (rls - rms * rls / (rms + rls)) * (ell + lm ^ 2 / ell) / 2) lm = 0 := by
  have hder : HasDerivAt (fun ell ↦ J ^ 2 * (rls - rms * rls / (rms + rls)) * (ell + lm ^ 2 / ell) / 2) _ lm :=
    (((hasDerivAt_id' _).fun_add ((hasDerivAt_const _ (lm ^ 2)).fun_div (hasDerivAt_id' _) (by positivity))).const_mul (J ^ 2 * (rls - rms * rls / (rms + rls)))).div_const 2
  rw [hder.deriv]
  field_simp
  ring

/-- The excess power Pex at decay length ell, minus its value J²(rls − r0s)·lm at ell = lm, equals J²(rls − r0s)(ell − lm)²/(2·ell). -/
theorem excess_power_difference_from_value_at_transfer_length (lm rms rls J ell r0s Pex : ℝ) (hlm : 0 < lm) (hrms : 0 < rms) (hrls : 0 < rls)
    (hJ : 0 < J) (hell : 0 < ell) (er0s : r0s = rms * rls / (rms + rls))
    (ePex : Pex = J ^ 2 * (rls - r0s) * (ell + lm ^ 2 / ell) / 2) :
    Pex - J ^ 2 * (rls - r0s) * lm = J ^ 2 * (rls - r0s) * (ell - lm) ^ 2 / (2 * ell) := by
  subst ePex er0s
  field_simp
  ring

end ResistanceOfAVoidedLineWith
